import Mathlib

/-!
# Wall pressure of a via in a cubic (001) substrate: the role of the axial misfit

A long cylindrical via along [001] is bonded into an unbounded cubic crystal with the same linear elastic constants ca = C₁₁, cb = C₁₂, cg = C₄₄. The fill has stress-free strain ee along every axis; total axial strain vanishes. Tension is positive. The wall pressure is pp = S·Q, with driving stress S = (ca+2·cb)·ee and an elastic factor Q; wrongly dropping the axial misfit gives S = (ca+cb)·ee. The circular cross-section is an average of profiles depending only on s = x·cos(th)+y·sin(th), where th is the angle between their normal n and [100]. In the traction theorem, x1, x2 are the derivatives dUx/ds, dUy/ds of a profile's displacement U; in Hooke's law they are the total strains εxx, εyy. An isotropic solid has Young's modulus Ey, Poisson's ratio nu and Q = (1−2·nu)/(2(1−nu)). The theorems take all variables positive.
-/

open Real

namespace WallPressureOfAViaIn

/-- For a one-dimensional profile, the x component of the traction on a plane with normal n, without the misfit term, is (ca·cos²(th) + cg·sin²(th))·x1 + (cb + cg)·cos(th)·sin(th)·x2. The two coefficients form the first row of the matrix K that maps dU/ds to this traction. -/
theorem profile_traction_x_component (ca cb cg x1 x2 th : ℝ) (hca : 0 < ca) (hcb : 0 < cb) (hcg : 0 < cg) (hx1 : 0 < x1)
    (hx2 : 0 < x2) (hth : 0 < th) :
    (ca * x1 * cos th + cb * x2 * sin th) * cos th + cg * (x1 * sin th + x2 * cos th) * sin th = (ca * (cos th) ^ 2 + cg * (sin th) ^ 2) * x1 + (cb + cg) * cos th * sin th * x2 := by
  ring

/-- Let H = ca − cb − 2·cg, t = cos²(th)·sin²(th), D = ca·cg + (ca + cb)·H·t ≠ 0 and g = (cg + 2·H·t)/D. The factor (ca + cb)·g/2 − 1 in the mean in-plane stress of a profile equals −cg·(ca − cb)/(2D). -/
theorem profile_mean_in_plane_stress_factor (ca cb cg th : ℝ) (hca : 0 < ca) (hcb : 0 < cb) (hcg : 0 < cg) (hth : 0 < th)
    (hne : ca * cg + (ca + cb) * (ca - cb - 2 * cg) * (cos th) ^ 2 * (sin th) ^ 2 ≠ 0)
    (hne1 : 2 * (ca * cg + (ca + cb) * (ca - cb - 2 * cg) * (cos th) ^ 2 * (sin th) ^ 2) ≠ 0) :
    (ca + cb) / 2 * (cg + 2 * (ca - cb - 2 * cg) * (cos th) ^ 2 * (sin th) ^ 2) / (ca * cg + (ca + cb) * (ca - cb - 2 * cg) * (cos th) ^ 2 * (sin th) ^ 2) - 1 = (-cg) * (ca - cb) / (2 * (ca * cg + (ca + cb) * (ca - cb - 2 * cg) * (cos th) ^ 2 * (sin th) ^ 2)) := by
  field_simp
  ring

/-- With isotropic elastic constants, the wrong pressure (C₁₁ + C₁₂)·ee·Q, which omits the axial misfit, reduces to Ey·ee/(2(1 − nu²)). -/
theorem isotropic_limit_of_wrong_pressure_without_axial_misfit (Ey ee nu : ℝ) (hEy : 0 < Ey) (hee : 0 < ee) (hnu : 0 < nu) (hne : 2 * (1 - nu) ≠ 0)
    (hne1 : (1 + nu) * (1 - 2 * nu) ≠ 0) (hne2 : 2 * (1 - nu ^ 2) ≠ 0) :
    (Ey * (1 - nu) + Ey * nu) / ((1 + nu) * (1 - 2 * nu)) * ee * (1 - 2 * nu) / (2 * (1 - nu)) = Ey * ee / (2 * (1 - nu ^ 2)) := by
  grind

/-- In an isotropic via with radial and hoop stresses −pp and axial stress −2·nu·pp − Ey·ee, the total hoop strain given by Hooke's law equals (1 + nu)·ee − (1 + nu)(1 − 2·nu)·pp/Ey. -/
theorem isotropic_hoop_strain_in_via (Ey ee pp nu : ℝ) (hEy : 0 < Ey) (hee : 0 < ee) (hpp : 0 < pp) (hnu : 0 < nu) :
    ((-pp) - nu * ((-pp) - 2 * nu * pp - Ey * ee)) / Ey + ee = (1 + nu) * ee - (1 + nu) * (1 - 2 * nu) * pp / Ey := by
  field_simp
  ring

/-- At the pressure pp = Ey·ee/(2(1 − nu)), the hoop strain in an isotropic via equals (1 + nu)·pp/Ey, the hoop strain of the substrate at the wall. -/
theorem isotropic_pressure_matches_hoop_strains_at_wall (Ey ee nu : ℝ) (hEy : 0 < Ey) (hee : 0 < ee) (hnu : 0 < nu) (hne : 2 * (1 - nu) ≠ 0) :
    (1 + nu) * ee - (1 + nu) * (1 - 2 * nu) * (Ey * ee / (2 * (1 - nu))) / Ey = (1 + nu) / Ey * Ey * ee / (2 * (1 - nu)) := by
  grind

/-- With zero total axial strain and the misfit subtracted along all three axes, Hooke's law in the via gives σxx = ca·x1 + cb·x2 − (ca + 2·cb)·ee. -/
theorem plane_strain_hooke_law_with_axial_misfit (ca cb ee x1 x2 : ℝ) (hca : 0 < ca) (hcb : 0 < cb) (hee : 0 < ee) (hx1 : 0 < x1)
    (hx2 : 0 < x2) :
    ca * (x1 - ee) + cb * (x2 - ee) + cb * (0 - ee) = ca * x1 + cb * x2 - (ca + 2 * cb) * ee := by
  ring

/-- With isotropic elastic constants, the pressure (C₁₁ + 2C₁₂)·ee·Q, which includes the axial misfit, reduces to Ey·ee/(2(1 − nu)). -/
theorem isotropic_limit_of_pressure_with_axial_misfit (Ey ee nu : ℝ) (hEy : 0 < Ey) (hee : 0 < ee) (hnu : 0 < nu) (hne : 2 * (1 - nu) ≠ 0)
    (hne1 : (1 + nu) * (1 - 2 * nu) ≠ 0) :
    (Ey * (1 - nu) + 2 * Ey * nu) / ((1 + nu) * (1 - 2 * nu)) * ee * (1 - 2 * nu) / (2 * (1 - nu)) = Ey * ee / (2 * (1 - nu)) := by
  grind

/-- The ratio (ca + cb)/(ca + 2·cb) of the wrong pressure to the correct one falls short of 1 by the relative error cb/(ca + 2·cb). -/
theorem relative_pressure_error_from_omitting_axial_misfit (ca cb : ℝ) (hca : 0 < ca) (hcb : 0 < cb) :
    1 - (ca + cb) / (ca + 2 * cb) = cb / (ca + 2 * cb) := by
  field_simp
  ring

end WallPressureOfAViaIn
